import Mathlib

/-!
# Squeezing a viscous drop between two parallel plates

An incompressible Newtonian drop (viscosity mus, volume Vs) is squeezed between rigid parallel plates by a constant force Fs. The premises are slow thin-film flow, no slip, no plate inertia and, unless stated, no capillarity. The gap hs closes at speed Us; Rs is the drop's radius, r the distance from its axis. Lubrication theory gives the pressure above ambient 3·mus·Us·(Rs²−r²)/hs³, the axial velocity −Us·(3z²/hs²−2z³/hs³) at height z above the resting plate, and the viscous force Fv. Thinning from gap ha to gap he takes the time tsym = 3·mus·Vs²/(8π·Fs)·(1/he⁴−1/ha⁴). These formulas are taken as given. Nn counts equal, separate drops. On wetting plates, with surface tension gs and contact-angle cosine cs, the meniscus adds the closing force 2·gs·cs·Vs/hs². Then x = 1/hs², and a = 2·gs·cs·Vs/Fs is the squared gap at which this force equals Fs.
-/

open Real

namespace SqueezingAViscousDropBetweenTwo

/-- At z = hs the axial velocity profile takes the value −Us, the velocity of the moving plate. -/
theorem axial_velocity_at_moving_plate (hs Us : ℝ) (hhs : 0 < hs) (hUs : 0 < Us) :
    (-Us) * (3 * hs ^ 2 / hs ^ 2 - 2 * hs ^ 3 / hs ^ 3) = -Us := by
  field_simp
  ring

/-- The parabolic pressure profile has the radial derivative −6·mus·Us·r/hs³. -/
theorem radial_gradient_of_parabolic_pressure (r hs Us mus Rs : ℝ) (hr : 0 < r) (hhs : 0 < hs) (hUs : 0 < Us) (hmus : 0 < mus)
    (hRs : 0 < Rs) :
    deriv (fun r ↦ 3 * mus * Us * (Rs ^ 2 - r ^ 2) / hs ^ 3) r = (-6) * mus * Us * r / hs ^ 3 := by
  have hder : HasDerivAt (fun r ↦ 3 * mus * Us * (Rs ^ 2 - r ^ 2) / hs ^ 3) _ r :=
    ((((hasDerivAt_id' _).fun_pow 2).const_sub (Rs ^ 2)).const_mul (3 * mus * Us)).div_const (hs ^ 3)
  rw [hder.deriv]
  ring

/-- With Fv given by Stefan's law, Fv = 3π·mus·Rs⁴·Us/(2·hs³), the pressure on the axis is twice the mean pressure Fv/(π·Rs²). -/
theorem central_pressure_eq_twice_mean_pressure (hs Us mus Rs Fv : ℝ) (hhs : 0 < hs) (hUs : 0 < Us) (hmus : 0 < mus) (hRs : 0 < Rs)
    (eFv : Fv = 3 * π * mus * Rs ^ 4 * Us / (2 * hs ^ 3)) :
    3 * mus * Us * (Rs ^ 2 - 0 ^ 2) / hs ^ 3 = 2 * Fv / (π * Rs ^ 2) := by
  subst eFv
  field_simp
  ring

/-- The squeeze time from the gap 2·he to the gap he is 15/16 of 3·mus·Vs²/(8π·Fs·he⁴). -/
theorem time_of_last_halving_of_gap (mus Vs Fs he : ℝ) (hmus : 0 < mus) (hVs : 0 < Vs) (hFs : 0 < Fs) (hhe : 0 < he) :
    3 * mus * Vs ^ 2 / (8 * π * Fs) * (1 / he ^ 4 - 1 / (2 * he) ^ 4) = 15 / 16 * 3 * mus * Vs ^ 2 / (8 * π * Fs * he ^ 4) := by
  ring

/-- For a drop of volume Vs/Nn under the force Fs/Nn, with the same initial and final gaps, the squeeze-time formula gives tsym/Nn. -/
theorem splitting_into_equal_drops_divides_squeeze_time (mus Vs Fs ha he Nn tsym : ℝ) (hmus : 0 < mus) (hVs : 0 < Vs) (hFs : 0 < Fs)
    (hha : 0 < ha) (hhe : 0 < he) (hNn : 0 < Nn)
    (etsym : tsym = 3 * mus * Vs ^ 2 / (8 * π * Fs) * (1 / he ^ 4 - 1 / ha ^ 4)) :
    3 * mus * (Vs / Nn) ^ 2 / (8 * π * (Fs / Nn)) * (1 / he ^ 4 - 1 / ha ^ 4) = tsym / Nn := by
  subst etsym
  field_simp

/-- The derivative of −2·gs·cs·Vs/hs with respect to the gap hs equals the capillary closing force 2·gs·cs·Vs/hs². -/
theorem capillary_force_as_gap_derivative (hs Vs gs cs : ℝ) (hhs : 0 < hs) (hVs : 0 < Vs) (hgs : 0 < gs) (hcs : 0 < cs) :
    deriv (fun hs ↦ (-2) * gs * cs * Vs / hs) hs = 2 * gs * cs * Vs / hs ^ 2 := by
  have hder : HasDerivAt (fun hs ↦ (-2) * gs * cs * Vs / hs) _ hs :=
    (hasDerivAt_const _ ((-2) * gs * cs * Vs)).fun_div (hasDerivAt_id' _) (by positivity)
  rw [hder.deriv]
  ring

/-- For positive x and a, the derivative of x/a − ln(1 + a·x)/a² with respect to x is x/(1 + a·x). Up to a constant factor, this is the integrand of the squeeze time on wetting plates. -/
theorem antiderivative_of_capillary_squeeze_time_integrand (x a : ℝ) (hx : 0 < x) (ha : 0 < a) :
    deriv (fun x ↦ x / a - log (1 + a * x) / a ^ 2) x = x / (1 + a * x) := by
  have hder : HasDerivAt (fun x ↦ x / a - log (1 + a * x) / a ^ 2) _ x :=
    ((hasDerivAt_id' _).div_const a).fun_sub (((((hasDerivAt_id' _).const_mul a).const_add 1).log (by positivity)).div_const (a ^ 2))
  rw [hder.deriv]
  field_simp
  ring

end SqueezingAViscousDropBetweenTwo
